import Mathlib

/-!
# Algebraic steps in the one-loop mass shift of the electron

In QED at first order in the fine-structure constant a (ħ = c = 1, Feynman gauge), an electron of mass m acquires a mass shift by emitting and reabsorbing a photon of mass lam, such as a Pauli–Villars regulator photon. In the loop integral, x is the Feynman parameter, and the real numbers p and k stand in for the external and internal electron four-momenta. In the sum over electron–photon intermediate states, s is the squared invariant mass, and v is 2√s times either particle's momentum in their rest frame, so v² = [s − (m + lam)²][s − (m − lam)²]. The electron's energy fraction is w = (s + m² − lam²)/(2s). In dimensional regularisation with scale mu and a massless photon, the relative mass shift after MS-bar subtraction is taken as (3a/(4π))[ln(mu²/m²) + 4/3]. All variables are positive reals.
-/

open Real

namespace AlgebraicStepsInTheOneLoop

/-- For real k and p, the electron and photon denominators, weighted by 1 − x and x, add up to (k − xp)² − M², where M² = (1 − x)m² + x·lam² − x(1 − x)p². -/
theorem feynman_denominator_complete_square (m lam k p x : ℝ) (hm : 0 < m) (hlam : 0 < lam) (hk : 0 < k) (hp : 0 < p) (hx : 0 < x) :
    (1 - x) * (k ^ 2 - m ^ 2) + x * ((p - k) ^ 2 - lam ^ 2) = (k - x * p) ^ 2 - ((1 - x) * m ^ 2 + x * lam ^ 2 - x * (1 - x) * p ^ 2) := by
  ring

/-- In four dimensions, 8π times the two-body phase space 4πκ/(4(2π)²√s), with rest-frame momentum κ = v/(2√s), equals v/s. -/
theorem two_body_spectral_weight_eq_v_div_s (s v : ℝ) (hs : 0 < s) (hv : 0 < v) :
    8 * π * 4 * π * (v / (2 * √s)) / (4 * (2 * π) ^ 2 * √s) = v / s := by
  field_simp
  rw [Real.sq_sqrt (by positivity)]
  ring

/-- The factor 4 − 2w, which is the four-dimensional on-shell numerator of the dispersion integral in units of m, equals 3 + (lam² − m²)/s. -/
theorem on_shell_dispersion_numerator (m lam s : ℝ) (hm : 0 < m) (hlam : 0 < lam) (hs : 0 < s) :
    4 - 2 * (s + m ^ 2 - lam ^ 2) / (2 * s) = 3 + (lam ^ 2 - m ^ 2) / s := by
  field_simp
  ring

/-- The product [s − (m + lam)²][s − (m − lam)²], which fixes the rest-frame momentum of the electron–photon pair, equals (s − m²)² − lam²(2s + 2m² − lam²). -/
theorem two_body_threshold_product_expansion (m lam s : ℝ) (hm : 0 < m) (hlam : 0 < lam) (hs : 0 < s) :
    (s - (m + lam) ^ 2) * (s - (m - lam) ^ 2) = (s - m ^ 2) ^ 2 - lam ^ 2 * (2 * s + 2 * m ^ 2 - lam ^ 2) := by
  ring

/-- The relative mass shift after MS-bar subtraction, (3a/(4π))[ln(mu²/m²) + 4/3], equals (a/π)[1 + (3/4) ln(mu²/m²)]. -/
theorem msbar_relative_mass_shift_rewritten (m mu a : ℝ) (hm : 0 < m) (hmu : 0 < mu) (ha : 0 < a) :
    3 * a / (4 * π) * (log (mu ^ 2 / m ^ 2) + 4 / 3) = a / π * (1 + 3 / 4 * log (mu ^ 2 / m ^ 2)) := by
  ring

end AlgebraicStepsInTheOneLoop
